import Mathlib

/-!
# Locating the virtual source of a vapour plume from two deposition rates

Two monitors on a plume's axis, at heights h₁ < h₂ above the melt, read deposition rates R₁, R₂. Assuming R = A/(h−z)² with constant A, the virtual source lies at height z = (s·h₁−h₂)/(s−1), where s = √(R₁/R₂). Write dᵢ = hᵢ−z and b = h₂−h₁.

Rate ratio theorem: w = h₂/h₁−1 and t = z/h₁.

Local rule: y = z, x = h−z, t is the variable height, and A = 1.

Height sensitivities: u = h₁, y = h₂, x = d₁, w = b, so s = (x+w)/x.

Disc theorems: a uniform coaxial disc of radius a emits by the cosine law, without collisions. Its distances from the nearer and farther monitor are x and y, and t = 1/a². With Δ the inferred minus the true source height, the fraction containing square roots is −Δ/a².
-/

open Real

namespace LocatingTheVirtualSourceOfA

/-- With q = h₂/h₁, the rate ratio R₁/R₂ = ((q − t)/(1 − t))² has derivative 2q²(1 − 1/q) with respect to t = z/h₁ at t = 0, where the source is at the melt. -/
theorem rate_ratio_slope_for_source_at_melt (w : ℝ) (hw : 0 < w) :
    deriv (fun t ↦ ((1 + w - t) / (1 - t)) ^ 2) 0 = 2 * (1 + w) ^ 2 * (1 - 1 / (1 + w)) := by
  have hder : HasDerivAt (fun t ↦ ((1 + w - t) / (1 - t)) ^ 2) _ 0 :=
    (((hasDerivAt_id' _).const_sub (1 + w)).fun_div ((hasDerivAt_id' _).const_sub 1) (by positivity)).fun_pow 2
  rw [hder.deriv]
  field_simp
  ring

/-- For the inverse-square rate of a source above the melt, h + 2/(d ln R/dh) equals the source height z at any height h above the source. -/
theorem source_height_from_local_log_rate_slope (x y : ℝ) (hx : 0 < x) (hy : 0 < y)
    (hne : deriv (fun t ↦ log (1 / (t - y) ^ 2)) (x + y) ≠ 0) (hne1 : (x + y - y) ^ 2 ≠ 0) :
    x + y + 2 / deriv (fun t ↦ log (1 / (t - y) ^ 2)) (x + y) = y := by
  have hder : HasDerivAt (fun t ↦ log (1 / (t - y) ^ 2)) _ (x + y) :=
    ((hasDerivAt_const _ 1).fun_div (((hasDerivAt_id' _).sub_const y).fun_pow 2) (by positivity)).log (by positivity)
  rw [hder.deriv]
  field_simp
  ring

/-- At fixed rate ratio, the derivative of the inferred source height with respect to the nearer monitor's height h₁ is d₂/b. -/
theorem source_height_sensitivity_to_near_monitor_height (x y w u : ℝ) (hx : 0 < x) (hy : 0 < y) (hw : 0 < w) (hu : 0 < u)
    (hne : (x + w) / x - 1 ≠ 0) :
    deriv (fun u ↦ ((x + w) / x * u - y) / ((x + w) / x - 1)) u = (x + w) / w := by
  have hder : HasDerivAt (fun u ↦ ((x + w) / x * u - y) / ((x + w) / x - 1)) _ u :=
    (((hasDerivAt_id' _).const_mul ((x + w) / x)).sub_const y).div_const ((x + w) / x - 1)
  rw [hder.deriv]
  grind

/-- At fixed rate ratio, the derivative of the inferred source height with respect to the farther monitor's height h₂ is −d₁/b. -/
theorem source_height_sensitivity_to_far_monitor_height (x y w u : ℝ) (hx : 0 < x) (hy : 0 < y) (hw : 0 < w) (hu : 0 < u)
    (hne : (x + w) / x - 1 ≠ 0) :
    deriv (fun y ↦ ((x + w) / x * u - y) / ((x + w) / x - 1)) y = (-x) / w := by
  have hder : HasDerivAt (fun y ↦ ((x + w) / x * u - y) / ((x + w) / x - 1)) _ y :=
    ((hasDerivAt_id' _).const_sub ((x + w) / x * u)).div_const ((x + w) / x - 1)
  rw [hder.deriv]
  grind

/-- At 1/a² = 0, the wide-disc limit, the expression for −Δ/a² equals 2/(x + y), the reciprocal of the arithmetic mean of the two monitor distances. -/
theorem wide_disc_shift_leading_coefficient (x y : ℝ) (hx : 0 < x) (hy : 0 < y)
    (hne : x * √(1 + y ^ 2 * 0) + y * √(1 + x ^ 2 * 0) ≠ 0) :
    (√(1 + x ^ 2 * 0) + √(1 + y ^ 2 * 0)) / (x * √(1 + y ^ 2 * 0) + y * √(1 + x ^ 2 * 0)) = 2 / (x + y) := by
  field_simp
  ring

/-- At 1/a² = 0, the derivative of the expression for −Δ/a² with respect to 1/a² is 2/(x + y) times b²/4, where b = y − x is the baseline between the monitors. -/
theorem wide_disc_shift_first_correction (x y : ℝ) (hx : 0 < x) (hy : 0 < y)
    (hne : x * √(1 + y ^ 2 * 0) + y * √(1 + x ^ 2 * 0) ≠ 0) :
    deriv (fun t ↦ (√(1 + x ^ 2 * t) + √(1 + y ^ 2 * t)) / (x * √(1 + y ^ 2 * t) + y * √(1 + x ^ 2 * t))) 0 = 2 / (x + y) * (y - x) ^ 2 / 4 := by
  have hder : HasDerivAt (fun t ↦ (√(1 + x ^ 2 * t) + √(1 + y ^ 2 * t)) / (x * √(1 + y ^ 2 * t) + y * √(1 + x ^ 2 * t))) _ 0 :=
    (((((hasDerivAt_id' _).const_mul (x ^ 2)).const_add 1).sqrt (by positivity)).fun_add ((((hasDerivAt_id' _).const_mul (y ^ 2)).const_add 1).sqrt (by positivity))).fun_div ((((((hasDerivAt_id' _).const_mul (y ^ 2)).const_add 1).sqrt (by positivity)).const_mul x).fun_add (((((hasDerivAt_id' _).const_mul (x ^ 2)).const_add 1).sqrt (by positivity)).const_mul y)) (by positivity)
  rw [hder.deriv]
  grind

end LocatingTheVirtualSourceOfA
